import Mathlib

/-!
# Dark condensation of hafnium-oxo clusters in a coated film

In a coated film, hafnium-oxo clusters carry free hydroxyl sites. In the dark, two sites on different aggregates condense to a Hf–O–Hf bond, which uses up both. Bonds do not break, the volume is constant and large, and all pairs of free sites on different aggregates are equally likely to react.

The time in the dark is t, and c0 is the concentration of free sites at t = 0. The constant of site loss is k, so that the site concentration c obeys dc/dt = −k c². Two aggregates that join carry a and b free sites. D is the sum of s(s − 2) over all aggregates per volume, where s is the number of free sites on an aggregate, and D0 is its value at t = 0. For a film coated with two kinds of clusters in equal numbers, m is their mean site number and d the deviation of each kind from it.
-/

open Real

namespace DarkCondensationOfHafniumOxoClusters

/-- The site concentration c = c0/(1 + k c0 t) satisfies the rate law dc/dt = −k c² at every time t > 0. -/
theorem site_concentration_satisfies_second_order_decay (t k c0 : ℝ) (ht : 0 < t) (hk : 0 < k) (hc0 : 0 < c0) :
    deriv (fun t ↦ c0 / (1 + k * c0 * t)) t = (-k) * (c0 / (1 + k * c0 * t)) ^ 2 := by
  have hder : HasDerivAt (fun t ↦ c0 / (1 + k * c0 * t)) _ t :=
    (hasDerivAt_const _ c0).fun_div (((hasDerivAt_id' _).const_mul (k * c0)).const_add 1) (by positivity)
  rw [hder.deriv]
  field_simp
  ring

/-- When aggregates with a and b free sites join into one with a + b − 2, the sum of s(s − 2) over the aggregates changes by 2(a − 2)(b − 2). -/
theorem change_of_site_sum_when_two_aggregates_join (a b : ℝ) (ha : 0 < a) (hb : 0 < b) :
    (a + b - 2) * (a + b - 4) - a * (a - 2) - b * (b - 2) = 2 * (a - 2) * (b - 2) := by
  ring

/-- For positive D0, the function D = D0/(1 − k D0 t) satisfies the growth law dD/dt = k D² at every time t > 0 other than t = 1/(k D0). -/
theorem site_sum_satisfies_second_order_growth (t k D0 : ℝ) (ht : 0 < t) (hk : 0 < k) (hD0 : 0 < D0) (hne : 1 - k * D0 * t ≠ 0) :
    deriv (fun t ↦ D0 / (1 - k * D0 * t)) t = k * (D0 / (1 - k * D0 * t)) ^ 2 := by
  have hder : HasDerivAt (fun t ↦ D0 / (1 - k * D0 * t)) _ t :=
    (hasDerivAt_const _ D0).fun_div (((hasDerivAt_id' _).const_mul (k * D0)).const_sub 1) hne
  rw [hder.deriv]
  field_simp
  ring

/-- In an equal mixture of clusters with m − d and m + d free sites, the mean of s(s − 2) is m(m − 2) + d². -/
theorem mean_site_term_of_equal_two_cluster_mixture (m d : ℝ) (hm : 0 < m) (hd : 0 < d) :
    ((m - d) * (m - d - 2) + (m + d) * (m + d - 2)) / 2 = m * (m - 2) + d ^ 2 := by
  ring

end DarkCondensationOfHafniumOxoClusters
